import Mathlib

/-!
# Slope of the Morse potential and a relaxation step with fixed curvature

A diatomic molecule has the Morse energy V(x) = Ds·(1 − exp(−al·x))², where x is the stretch (bond length minus equilibrium length), Ds > 0 is the well depth and al > 0 is the range parameter, an inverse length. Both theorems assume a stretched bond, x > 0. Vp is the derivative dV/dx at x, so the force is −Vp, and us stands for exp(−al·x).

A Newton–Raphson step for relaxing the bond takes x to x − V′(x)/V″(x). Here the local curvature V″(x) is replaced by the curvature at the minimum, 2·Ds·al², so the step takes x to x − Vp/(2·Ds·al²). The product y = al·x is the dimensionless stretch.
-/

open Real

namespace SlopeOfTheMorsePotentialAnd

/-- For a stretched bond, the derivative of the Morse energy with respect to the stretch is 2·Ds·al·us·(1 − us), where us = exp(−al·x). -/
theorem morse_potential_slope (x Ds al Vp us : ℝ) (hx : 0 < x) (hDs : 0 < Ds) (hal : 0 < al)
    (eVp : Vp = deriv (fun x ↦ Ds * (1 - exp ((-al) * x)) ^ 2) x)
    (eus : us = exp ((-al) * x)) :
    Vp = 2 * Ds * al * us * (1 - us) := by
  subst eus eVp
  have hder : HasDerivAt (fun x ↦ Ds * (1 - exp ((-al) * x)) ^ 2) _ x :=
    ((((hasDerivAt_id' _).const_mul (-al)).exp.const_sub 1).fun_pow 2).const_mul Ds
  rw [hder.deriv]
  ring

/-- For a stretched bond, one step with the curvature fixed at 2·Ds·al² takes the dimensionless stretch y = al·x to y − exp(−y)·(1 − exp(−y)). -/
theorem fixed_curvature_step_in_dimensionless_stretch (x Ds al Vp : ℝ) (hx : 0 < x) (hDs : 0 < Ds) (hal : 0 < al)
    (eVp : Vp = deriv (fun x ↦ Ds * (1 - exp ((-al) * x)) ^ 2) x) :
    al * (x - Vp / (2 * Ds * al ^ 2)) = al * x - exp (-(al * x)) * (1 - exp (-(al * x))) := by
  subst eVp
  have hder : HasDerivAt (fun x ↦ Ds * (1 - exp ((-al) * x)) ^ 2) _ x :=
    ((((hasDerivAt_id' _).const_mul (-al)).exp.const_sub 1).fun_pow 2).const_mul Ds
  rw [hder.deriv]
  field_simp
  ring

end SlopeOfTheMorsePotentialAnd
